import Mathlib

/-!
# Two steps toward the spin–orbit constant of hydrogenic and penetrating orbitals

An electron moves in the Coulomb potential −Z/r of a nucleus with charge number Z. Here r is its distance from the nucleus in Bohr radii, and energies are in hartrees. Its orbital quantum number l is treated as a positive real number. The effective radial potential is U(r) = l(l + 1)/(2r²) − Z/r. To first order, the spin–orbit constant is proportional to Z⟨r⁻³⟩, where brackets denote the mean over the orbital.

For a hydrogenic orbital with l ≥ 1, the condition ⟨dU/dr⟩ = 0 links ⟨r⁻³⟩ to ⟨r⁻²⟩. For a penetrating valence orbital, the inner solution contains the Bessel function J_β of order β = 2l + 1, and ⟨r⁻³⟩ reduces to the Weber–Schafheitlin integral ∫₀^∞ J_β(x)² x⁻³ dx = 1/[4β(β² − 1)], with x = √(8Zr). The theorems compute dU/dr and factor this denominator.
-/

open Real

namespace TwoStepsTowardTheSpinOrbit

/-- For positive r, Z and l, the derivative with respect to r of the effective radial potential l(l + 1)/(2r²) − Z/r is −l(l + 1)/r³ + Z/r². -/
theorem deriv_effective_coulomb_potential (r Z l : ℝ) (hr : 0 < r) (hZ : 0 < Z) (hl : 0 < l) :
    deriv (fun r ↦ l * (l + 1) / (2 * r ^ 2) - Z / r) r = (-l) * (l + 1) / r ^ 3 + Z / r ^ 2 := by
  have hder : HasDerivAt (fun r ↦ l * (l + 1) / (2 * r ^ 2) - Z / r) _ r :=
    ((hasDerivAt_const _ (l * (l + 1))).fun_div (((hasDerivAt_id' _).fun_pow 2).const_mul 2) (by positivity)).fun_sub ((hasDerivAt_const _ Z).fun_div (hasDerivAt_id' _) (by positivity))
  rw [hder.deriv]
  field_simp
  ring

/-- For the Bessel order β = 2l + 1 with l > 0, the denominator 4β(β² − 1) equals 32 l(l + ½)(l + 1). -/
theorem bessel_integral_denominator_factorization (l : ℝ) (hl : 0 < l) :
    4 * (2 * l + 1) * ((2 * l + 1) ^ 2 - 1) = 32 * l * (l + 1 / 2) * (l + 1) := by
  ring

end TwoStepsTowardTheSpinOrbit
